import Mathlib

/-!
# Free-energy error of ring-polymer contraction for harmonic potentials

A nucleus in one dimension at inverse temperature β is represented by a ring polymer of P beads. A hard harmonic potential of frequency Ω acts on all beads; a soft one of frequency ω is evaluated on a contracted ring of P′ < P beads built from the lowest Fourier modes (P, P′ odd). ΔF is the contracted minus the uncontracted free energy.

In the first theorem, x = βħω, X = βħΩ, a = P′ and z = P. Its numerator and denominator are lower and upper bounds on β|ΔF|, obtained by comparing mode sums with integrals and taken as given.

In the second theorem, x stands for βħΩ, and g(x) = ln[sinh(x/2)/(x/2)] is β times the quantum part of the hard oscillator's free energy. For P → ∞ and P′ = 1, ΔF = −s(x)βħ²ω² to first order in ω², with s(x) = (dg/dx)/(2x).
-/

open Real

namespace FreeEnergyErrorOfRingPolymer

/-- For positive x, X, a and z, the lower-bound expression for β|ΔF| divided by the upper-bound expression x²/(2π²a) equals 1 − 1/(a + 1) − a/(z + 1) − (x² + 2X²)/(6π²a²). -/
theorem ratio_of_lower_to_upper_error_bound (x X a z : ℝ) (hx : 0 < x) (hX : 0 < X) (ha : 0 < a) (hz : 0 < z) :
    ((x / (2 * π)) ^ 2 * (2 / (a + 1) - 2 / (z + 1)) - (x / (2 * π)) ^ 2 * ((x / (2 * π)) ^ 2 + 2 * (X / (2 * π)) ^ 2) * 4 / (3 * a ^ 3)) / (x ^ 2 / (2 * π ^ 2 * a)) = 1 - 1 / (a + 1) - a / (z + 1) - (x ^ 2 + 2 * X ^ 2) / (6 * π ^ 2 * a ^ 2) := by
  field_simp
  ring

/-- For x > 0, the coefficient s(x) of the first-order error of contraction to the centroid, that is, the derivative of ln[sinh(x/2)/(x/2)] with respect to x divided by 2x, equals [(x/2)coth(x/2) − 1]/(2x²). -/
theorem centroid_error_coefficient_closed_form (x : ℝ) (hx : 0 < x) :
    deriv (fun x ↦ log (sinh (x / 2) / (x / 2))) x / (2 * x) = (x / 2 / tanh (x / 2) - 1) / (2 * x ^ 2) := by
  have hder : HasDerivAt (fun x ↦ log (sinh (x / 2) / (x / 2))) _ x :=
    (((hasDerivAt_id' _).div_const 2).sinh.fun_div ((hasDerivAt_id' _).div_const 2) (by positivity)).log (by positivity)
  rw [hder.deriv]
  rw [Real.tanh_eq_sinh_div_cosh]
  field_simp

end FreeEnergyErrorOfRingPolymer
